import Mathlib

/-!
# Roughening of a crystal facet: solutions of the flow equations

A crystal facet with layer spacing d is considered near its roughening transition. Its stiffness G at length r includes the effect of the discrete layers up to r, represented by pairs of opposite charges with amplitude Y. With x = πkT/(Gd²) − 2 and l = ln(r/a), where kT is the thermal energy and a the lattice constant, the lowest-order flow equations are dx/dl = −16π²Y² and dY/dl = −xY.

At the transition, xl is x at l, b is the value of x at l = 0, and Y = xl/(4π). On the rough side, xr and yr are x and Y at l, p is the positive value that x approaches as l → ∞, and b is instead a positive constant that, together with p, fixes the starting values.
-/

open Real

namespace RougheningOfACrystalFacetSolutions

/-- At the transition, x = 1/(l + 1/b) satisfies the flow equation dx/dl = −16π²Y² with Y = x/(4π). -/
theorem transition_x_satisfies_flow_equation (l b xl : ℝ) (hl : 0 < l) (hb : 0 < b) (exl : xl = 1 / (l + 1 / b)) :
    deriv (fun l ↦ 1 / (l + 1 / b)) l = (-16) * π ^ 2 * (xl / (4 * π)) ^ 2 := by
  subst exl
  have hder : HasDerivAt (fun l ↦ 1 / (l + 1 / b)) _ l :=
    (hasDerivAt_const _ 1).fun_div ((hasDerivAt_id' _).add_const (1 / b)) (by positivity)
  rw [hder.deriv]
  field_simp
  ring

/-- At the transition, the pair amplitude Y = x/(4π) with x = 1/(l + 1/b) satisfies the flow equation dY/dl = −xY. -/
theorem transition_pair_amplitude_satisfies_flow_equation (l b xl : ℝ) (hl : 0 < l) (hb : 0 < b) (exl : xl = 1 / (l + 1 / b)) :
    deriv (fun l ↦ 1 / (l + 1 / b) / (4 * π)) l = (-xl) * xl / (4 * π) := by
  subst exl
  have hder : HasDerivAt (fun l ↦ 1 / (l + 1 / b) / (4 * π)) _ l :=
    ((hasDerivAt_const _ 1).fun_div ((hasDerivAt_id' _).add_const (1 / b)) (by positivity)).div_const (4 * π)
  rw [hder.deriv]
  field_simp
  ring

/-- On the rough side, the pair amplitude Y = p/(4π sinh(pl + b)) satisfies the flow equation dY/dl = −xY with x = p cosh(pl + b)/sinh(pl + b). -/
theorem rough_side_pair_amplitude_satisfies_flow_equation (l b p xr yr : ℝ) (hl : 0 < l) (hb : 0 < b) (hp : 0 < p)
    (exr : xr = p * cosh (p * l + b) / sinh (p * l + b))
    (eyr : yr = p / (4 * π * sinh (p * l + b))) :
    deriv (fun l ↦ p / (4 * π * sinh (p * l + b))) l = (-xr) * yr := by
  subst eyr exr
  have hder : HasDerivAt (fun l ↦ p / (4 * π * sinh (p * l + b))) _ l :=
    (hasDerivAt_const _ p).fun_div ((((hasDerivAt_id' _).const_mul p).add_const b).sinh.const_mul (4 * π)) (by positivity)
  rw [hder.deriv]
  field_simp
  ring

end RougheningOfACrystalFacetSolutions
